import Mathlib

/-!
# Unlike neighbours and the free energy of a regular solution near its critical point

In a semiconductor alloy A_cB_{1−c}X, the atoms A and B share one face-centred cubic sublattice. Only nearest neighbours on it interact, unlike neighbours are unfavourable, and the lattice constant does not depend on c. Site occupations are treated as statistically independent (mean-field approximation); ci and cj are the probabilities that the neighbouring sites i and j are occupied by A.

The temperature T lies slightly below the critical temperature T_c, with t = 1 − T/T_c and q = k_B·T_c. For a homogeneous alloy, v = c − 1/2 is the deviation of the composition from one half, and well is the free energy per site relative to its value at c = 1/2, to leading order in t. The coexisting phases lie at v = ±√(3t/4).
-/

open Real

namespace UnlikeNeighboursAndTheFreeEnergy

/-- The probability that two neighbouring sites hold unlike atoms is the sum of a term c(1 − c) for each site and the squared difference of their occupations. -/
theorem unlike_pair_probability_eq_site_terms_add_sq_difference (ci cj : ℝ) :
    ci * (1 - cj) + cj * (1 - ci) = ci * (1 - ci) + cj * (1 - cj) + (ci - cj) ^ 2 := by
  ring

/-- The leading-order free energy per site, measured from its value at the coexisting composition v = √(3t/4), equals 4q/3 times the square of v² − 3t/4. -/
theorem free_energy_above_coexisting_phase_eq_square (v t q well : ℝ) (ht : 0 < t) (hq : 0 < q)
    (ewell : well = (-2) * q * t * v ^ 2 + 4 * q * v ^ 4 / 3) :
    well - ((-2) * q * t * (√(3 * t / 4)) ^ 2 + 4 * q * (√(3 * t / 4)) ^ 4 / 3) = 4 * q / 3 * (v ^ 2 - 3 * t / 4) ^ 2 := by
  subst ewell
  field_simp
  rw [Real.sq_sqrt (by positivity)]
  ring

end UnlikeNeighboursAndTheFreeEnergy
